import Mathlib

/-!
# Quarter-wave resonance of a liquid film on a driven wafer

A lossless liquid film of thickness L, rest density rr and sound speed cc lies on a vibrating wafer; z is the height above the wafer and t is time. Excess pressure p and vertical velocity v are small and obey Newton's law, rr·∂v/∂t = −∂p/∂z, and mass conservation, ∂p/∂t = −rr·cc²·∂v/∂z. The free surface imposes p = 0 at z = L, and the wafer imposes v = u·cos(w·t) at z = 0. Here u is the wafer's velocity amplitude, k the wavenumber, w = k·cc the angular frequency and Z = rr·cc the acoustic impedance.

The steady fields require cos(k·L) ≠ 0. At resonance, cos(k·L) = 0, growing fields are built from dpw and dvw, the derivatives with respect to w (the k-derivatives divided by cc) of the unnormalized standing wave p = −Z·sin(k(L−z))·sin(w·t), v = cos(k(L−z))·cos(w·t).
-/

open Real

namespace QuarterWaveResonanceOfALiquid

/-- Off resonance, the steady velocity profile u·cos(k(L−z))/cos(kL) equals the wafer's velocity amplitude u at z = 0. -/
theorem steady_velocity_amplitude_matches_wafer (k L u : ℝ) (hk : 0 < k) (hL : 0 < L) (hu : 0 < u) (hne : cos (k * L) ≠ 0) :
    u * cos (k * (L - 0)) / cos (k * L) = u := by
  field_simp
  ring

/-- Off resonance, the steady fields p = −Z·u·sin(k(L−z))·sin(wt)/cos(kL) and v = u·cos(k(L−z))·cos(wt)/cos(kL) satisfy the linearized Newton's law rr·∂v/∂t = −∂p/∂z. -/
theorem steady_fields_satisfy_newton_law (z t k L rr cc u : ℝ) (hz : 0 < z) (ht : 0 < t) (hk : 0 < k) (hL : 0 < L) (hrr : 0 < rr)
    (hcc : 0 < cc) (hu : 0 < u) (hne : cos (k * L) ≠ 0) :
    rr * deriv (fun t ↦ u * cos (k * (L - z)) / cos (k * L) * cos (k * cc * t)) t = -deriv (fun z ↦ (-(rr * cc)) * u * sin (k * (L - z)) / cos (k * L) * sin (k * cc * t)) z := by
  have hder1 : HasDerivAt (fun t ↦ u * cos (k * (L - z)) / cos (k * L) * cos (k * cc * t)) _ t :=
    ((hasDerivAt_id' _).const_mul (k * cc)).cos.const_mul (u * cos (k * (L - z)) / cos (k * L))
  have hder2 : HasDerivAt (fun z ↦ (-(rr * cc)) * u * sin (k * (L - z)) / cos (k * L) * sin (k * cc * t)) _ z :=
    (((((hasDerivAt_id' _).const_sub L).const_mul k).sin.const_mul ((-(rr * cc)) * u)).div_const (cos (k * L))).mul_const (sin (k * cc * t))
  rw [hder1.deriv, hder2.deriv]
  ring

/-- Off resonance, the steady pressure and velocity satisfy the linearized mass conservation law ∂p/∂t = −rr·cc²·∂v/∂z. -/
theorem steady_fields_satisfy_mass_conservation (z t k L rr cc u : ℝ) (hz : 0 < z) (ht : 0 < t) (hk : 0 < k) (hL : 0 < L) (hrr : 0 < rr)
    (hcc : 0 < cc) (hu : 0 < u) (hne : cos (k * L) ≠ 0) :
    deriv (fun t ↦ (-(rr * cc)) * u * sin (k * (L - z)) / cos (k * L) * sin (k * cc * t)) t = (-rr) * cc ^ 2 * deriv (fun z ↦ u * cos (k * (L - z)) / cos (k * L) * cos (k * cc * t)) z := by
  have hder1 : HasDerivAt (fun t ↦ (-(rr * cc)) * u * sin (k * (L - z)) / cos (k * L) * sin (k * cc * t)) _ t :=
    ((hasDerivAt_id' _).const_mul (k * cc)).sin.const_mul ((-(rr * cc)) * u * sin (k * (L - z)) / cos (k * L))
  have hder2 : HasDerivAt (fun z ↦ u * cos (k * (L - z)) / cos (k * L) * cos (k * cc * t)) _ z :=
    (((((hasDerivAt_id' _).const_sub L).const_mul k).cos.const_mul u).div_const (cos (k * L))).mul_const (cos (k * cc * t))
  rw [hder1.deriv, hder2.deriv]
  ring

/-- The derivative of the standing-wave pressure −Z·sin(k(L−z))·sin(wt) with respect to the angular frequency is −Z·[((L−z)/cc)·cos(k(L−z))·sin(wt) + t·sin(k(L−z))·cos(wt)]. -/
theorem frequency_derivative_of_standing_wave_pressure (z t k L rr cc Z dpw w : ℝ) (hz : 0 < z) (ht : 0 < t) (hk : 0 < k) (hL : 0 < L)
    (hrr : 0 < rr) (hcc : 0 < cc) (eZ : Z = rr * cc)
    (edpw : dpw = deriv (fun k ↦ (-(rr * cc)) * sin (k * (L - z)) * sin (k * cc * t)) k / cc)
    (ew : w = k * cc) :
    dpw = (-Z) * ((L - z) / cc * cos (k * (L - z)) * sin (w * t) + t * sin (k * (L - z)) * cos (w * t)) := by
  subst ew edpw eZ
  have hder : HasDerivAt (fun k ↦ (-(rr * cc)) * sin (k * (L - z)) * sin (k * cc * t)) _ k :=
    (((hasDerivAt_id' _).mul_const (L - z)).sin.const_mul (-(rr * cc))).fun_mul (((hasDerivAt_id' _).mul_const cc).mul_const t).sin
  rw [hder.deriv]
  field_simp
  ring

/-- The derivative of the standing-wave velocity cos(k(L−z))·cos(wt) with respect to the angular frequency is −((L−z)/cc)·sin(k(L−z))·cos(wt) − t·cos(k(L−z))·sin(wt). -/
theorem frequency_derivative_of_standing_wave_velocity (z t k L cc dvw w : ℝ) (hz : 0 < z) (ht : 0 < t) (hk : 0 < k) (hL : 0 < L) (hcc : 0 < cc)
    (edvw : dvw = deriv (fun k ↦ cos (k * (L - z)) * cos (k * cc * t)) k / cc)
    (ew : w = k * cc) :
    dvw = (-(L - z)) / cc * sin (k * (L - z)) * cos (w * t) - t * cos (k * (L - z)) * sin (w * t) := by
  subst ew edvw
  have hder : HasDerivAt (fun k ↦ cos (k * (L - z)) * cos (k * cc * t)) _ k :=
    ((hasDerivAt_id' _).mul_const (L - z)).cos.fun_mul (((hasDerivAt_id' _).mul_const cc).mul_const t).cos
  rw [hder.deriv]
  field_simp
  ring

/-- The growing fields p = Z·u·[(cc·t/L)·cos(kz)·cos(wt) + (1−z/L)·sin(kz)·sin(wt)] and v = u·[(cc·t/L)·sin(kz)·sin(wt) + (1−z/L)·cos(kz)·cos(wt)] satisfy the linearized Newton's law rr·∂v/∂t = −∂p/∂z. -/
theorem growing_fields_satisfy_newton_law (z t k L rr cc u : ℝ) (hz : 0 < z) (ht : 0 < t) (hk : 0 < k) (hL : 0 < L) (hrr : 0 < rr)
    (hcc : 0 < cc) (hu : 0 < u) :
    rr * deriv (fun t ↦ u * (cc * t / L * sin (k * z) * sin (k * cc * t) + (1 - z / L) * cos (k * z) * cos (k * cc * t))) t = -deriv (fun z ↦ rr * cc * u * (cc * t / L * cos (k * z) * cos (k * cc * t) + (1 - z / L) * sin (k * z) * sin (k * cc * t))) z := by
  have hder1 : HasDerivAt (fun t ↦ u * (cc * t / L * sin (k * z) * sin (k * cc * t) + (1 - z / L) * cos (k * z) * cos (k * cc * t))) _ t :=
    ((((((hasDerivAt_id' _).const_mul cc).div_const L).mul_const (sin (k * z))).fun_mul ((hasDerivAt_id' _).const_mul (k * cc)).sin).fun_add (((hasDerivAt_id' _).const_mul (k * cc)).cos.const_mul ((1 - z / L) * cos (k * z)))).const_mul u
  have hder2 : HasDerivAt (fun z ↦ rr * cc * u * (cc * t / L * cos (k * z) * cos (k * cc * t) + (1 - z / L) * sin (k * z) * sin (k * cc * t))) _ z :=
    (((((hasDerivAt_id' _).const_mul k).cos.const_mul (cc * t / L)).mul_const (cos (k * cc * t))).fun_add (((((hasDerivAt_id' _).div_const L).const_sub 1).fun_mul ((hasDerivAt_id' _).const_mul k).sin).mul_const (sin (k * cc * t)))).const_mul (rr * cc * u)
  rw [hder1.deriv, hder2.deriv]
  ring

/-- The growing pressure and velocity satisfy the linearized mass conservation law ∂p/∂t = −rr·cc²·∂v/∂z. -/
theorem growing_fields_satisfy_mass_conservation (z t k L rr cc u : ℝ) (hz : 0 < z) (ht : 0 < t) (hk : 0 < k) (hL : 0 < L) (hrr : 0 < rr)
    (hcc : 0 < cc) (hu : 0 < u) :
    deriv (fun t ↦ rr * cc * u * (cc * t / L * cos (k * z) * cos (k * cc * t) + (1 - z / L) * sin (k * z) * sin (k * cc * t))) t = (-rr) * cc ^ 2 * deriv (fun z ↦ u * (cc * t / L * sin (k * z) * sin (k * cc * t) + (1 - z / L) * cos (k * z) * cos (k * cc * t))) z := by
  have hder1 : HasDerivAt (fun t ↦ rr * cc * u * (cc * t / L * cos (k * z) * cos (k * cc * t) + (1 - z / L) * sin (k * z) * sin (k * cc * t))) _ t :=
    ((((((hasDerivAt_id' _).const_mul cc).div_const L).mul_const (cos (k * z))).fun_mul ((hasDerivAt_id' _).const_mul (k * cc)).cos).fun_add (((hasDerivAt_id' _).const_mul (k * cc)).sin.const_mul ((1 - z / L) * sin (k * z)))).const_mul (rr * cc * u)
  have hder2 : HasDerivAt (fun z ↦ u * (cc * t / L * sin (k * z) * sin (k * cc * t) + (1 - z / L) * cos (k * z) * cos (k * cc * t))) _ z :=
    (((((hasDerivAt_id' _).const_mul k).sin.const_mul (cc * t / L)).mul_const (sin (k * cc * t))).fun_add (((((hasDerivAt_id' _).div_const L).const_sub 1).fun_mul ((hasDerivAt_id' _).const_mul k).cos).mul_const (cos (k * cc * t)))).const_mul u
  rw [hder1.deriv, hder2.deriv]
  ring

/-- At z = 0 the growing velocity field equals the wafer's velocity u·cos(wt). -/
theorem growing_velocity_matches_wafer (t k L cc u w : ℝ) (ht : 0 < t) (hk : 0 < k) (hL : 0 < L) (hcc : 0 < cc) (hu : 0 < u)
    (ew : w = k * cc) :
    u * (cc * t / L * sin (k * 0) * sin (k * cc * t) + (1 - 0 / L) * cos (k * 0) * cos (k * cc * t)) = u * cos (w * t) := by
  subst ew
  norm_num

/-- At z = 0 the growing pressure field equals Z·u·(cc·t/L)·cos(wt), an oscillation in phase with the wafer's velocity whose envelope rises linearly in time. -/
theorem growing_pressure_on_wafer_has_linear_envelope (t k L rr cc u Z w : ℝ) (ht : 0 < t) (hk : 0 < k) (hL : 0 < L) (hrr : 0 < rr)
    (hcc : 0 < cc) (hu : 0 < u) (eZ : Z = rr * cc) (ew : w = k * cc) :
    rr * cc * u * (cc * t / L * cos (k * 0) * cos (k * cc * t) + (1 - 0 / L) * sin (k * 0) * sin (k * cc * t)) = Z * u * cc * t / L * cos (w * t) := by
  subst ew eZ
  simp
  ring

end QuarterWaveResonanceOfALiquid
